import Mathlib

/-!
# Cheung functions of a Schottky contact with series resistance

A gold contact on an n-type ZnO nanowire is forward biased, in series with a constant resistance Rs (wire and back contact). The junction current J follows thermionic emission at uniform temperature T, with the reverse term neglected. The barrier, quoted as a voltage, is phi + (1 − 1/nid)·V_d at junction voltage V_d, so phi is its value at V_d = 0 and nid is the constant ideality factor. The applied voltage is then V(J) = J·Rs + nid·phi + nid·w·log(J/J0s), with the natural logarithm. Here w = kT/q is the thermal voltage, and J0s = A·A*·T² is the current formed from contact area A, Richardson constant A* and temperature, without the barrier factor. The symbol n2 is an ideality factor inserted in place of nid when the logarithmic term is subtracted from V.
-/

open Real

namespace CheungFunctionsOfASchottkyContact

/-- The current times the derivative of the applied voltage with respect to current equals J·Rs + nid·kT/q. This is a straight line in the current, with slope Rs and intercept nid·kT/q. -/
theorem current_mul_deriv_voltage_eq_first_cheung_function (J Rs nid w phi J0s : ℝ) (hJ : 0 < J) (hRs : 0 < Rs) (hnid : 0 < nid) (hw : 0 < w)
    (hphi : 0 < phi) (hJ0s : 0 < J0s) :
    J * deriv (fun J ↦ J * Rs + nid * phi + nid * w * log (J / J0s)) J = J * Rs + nid * w := by
  have hder : HasDerivAt (fun J ↦ J * Rs + nid * phi + nid * w * log (J / J0s)) _ J :=
    (((hasDerivAt_id' _).mul_const Rs).add_const (nid * phi)).fun_add ((((hasDerivAt_id' _).div_const J0s).log (by positivity)).const_mul (nid * w))
  rw [hder.deriv]
  field_simp

/-- The second Cheung function, the applied voltage minus nid·(kT/q)·log(J/J0s), has the series resistance Rs as its derivative with respect to current. -/
theorem deriv_second_cheung_function_eq_series_resistance (J Rs nid w phi J0s : ℝ) (hJ : 0 < J) (hRs : 0 < Rs) (hnid : 0 < nid) (hw : 0 < w)
    (hphi : 0 < phi) (hJ0s : 0 < J0s) :
    deriv (fun J ↦ J * Rs + nid * phi + nid * w * log (J / J0s) - nid * w * log (J / J0s)) J = Rs := by
  have hder : HasDerivAt (fun J ↦ J * Rs + nid * phi + nid * w * log (J / J0s) - nid * w * log (J / J0s)) _ J :=
    ((((hasDerivAt_id' _).mul_const Rs).add_const (nid * phi)).fun_add ((((hasDerivAt_id' _).div_const J0s).log (by positivity)).const_mul (nid * w))).fun_sub ((((hasDerivAt_id' _).div_const J0s).log (by positivity)).const_mul (nid * w))
  rw [hder.deriv]
  ring

/-- If the second Cheung function is formed with an ideality factor n2 in place of nid, its derivative with respect to current is Rs + (nid − n2)·(kT/q)/J. -/
theorem deriv_second_cheung_function_with_inserted_ideality_factor (J Rs nid w phi J0s n2 : ℝ) (hJ : 0 < J) (hRs : 0 < Rs) (hnid : 0 < nid) (hw : 0 < w)
    (hphi : 0 < phi) (hJ0s : 0 < J0s) (hn2 : 0 < n2) :
    deriv (fun J ↦ J * Rs + nid * phi + nid * w * log (J / J0s) - n2 * w * log (J / J0s)) J = Rs + (nid - n2) * w / J := by
  have hder : HasDerivAt (fun J ↦ J * Rs + nid * phi + nid * w * log (J / J0s) - n2 * w * log (J / J0s)) _ J :=
    ((((hasDerivAt_id' _).mul_const Rs).add_const (nid * phi)).fun_add ((((hasDerivAt_id' _).div_const J0s).log (by positivity)).const_mul (nid * w))).fun_sub ((((hasDerivAt_id' _).div_const J0s).log (by positivity)).const_mul (n2 * w))
  rw [hder.deriv]
  field_simp
  ring

end CheungFunctionsOfASchottkyContact
